import Mathlib

/-!
# Fermi wave numbers and density of a two-dimensional Rashba gas

A two-dimensional electron gas with linear Rashba spin-orbit coupling has two spin branches with energies ħ²k²/(2m) + αk (upper) and ħ²k²/(2m) − αk (lower), where k is the wave number. Disorder is left out of these energies. At zero temperature and with both branches occupied, each branch fills a disc in k-space up to its own Fermi wave number. In the theorems, hb is the reduced Planck constant ħ, mm the effective mass m, and a the Rashba coupling α, taken positive. The symbol kk is the mean of the two Fermi wave numbers, and x is half their difference, which in this gas equals mm·a/hb².
-/

open Real

namespace FermiWaveNumbersAndDensityOf

/-- The upper branch at wave number kk − mm·a/hb² has the same energy as the lower branch at wave number kk + mm·a/hb². -/
theorem rashba_branch_energies_equal_at_shifted_wave_numbers (a hb mm kk : ℝ) (ha : 0 < a) (hhb : 0 < hb) (hmm : 0 < mm) (hkk : 0 < kk) :
    hb ^ 2 * (kk - mm * a / hb ^ 2) ^ 2 / (2 * mm) + a * (kk - mm * a / hb ^ 2) = hb ^ 2 * (kk + mm * a / hb ^ 2) ^ 2 / (2 * mm) - a * (kk + mm * a / hb ^ 2) := by
  field_simp
  ring

/-- The electron densities of two filled Fermi discs with radii kk − x and kk + x, each given by its squared radius divided by 4π, add up to (kk² + x²)/(2π). -/
theorem density_of_two_fermi_discs_from_mean_and_half_difference (kk x : ℝ) (hkk : 0 < kk) (hx : 0 < x) :
    ((kk - x) ^ 2 + (kk + x) ^ 2) / (4 * π) = (kk ^ 2 + x ^ 2) / (2 * π) := by
  ring

end FermiWaveNumbersAndDensityOf
